import Mathlib

/-!
# Threshold voltage of an Al₂O₃/AlN/GaN gate stack and the sign of the first band offset

A metal gate sits on Al₂O₃/AlN/metal-polar GaN without volume charge. At threshold the GaN has no channel electrons or field, and its conduction edge meets the Fermi level at the AlN. The threshold voltage is taken as

good = (pB − d1 − d2)/qq − s·tb/eb − (s + qi)·td/ed;

bad is the erroneous version with +d1. qq is the elementary charge; td, tb are the thicknesses and ed, eb the permittivities of Al₂O₃ and AlN. pB is the Al₂O₃ conduction edge's height above the metal Fermi level; d1, d2 are the conduction-edge energy differences Al₂O₃ minus AlN and AlN minus GaN; dl raises the AlN edge. The sheet charges are s = Pb − Pg (AlN/GaN) and qi = Qf − Pb (Al₂O₃/AlN), with Pb, Pg the AlN and GaN polarisations along the gate-to-GaN direction and Qf the non-polarisation charge.
-/

open Real

namespace ThresholdVoltageOfAnAlO

/-- Raising the AlN conduction edge by dl, so that d1 becomes d1 − dl and d2 becomes d2 + dl with all else fixed, changes the wrong-sign threshold formula by −2·dl/qq. -/
theorem wrong_threshold_shifts_with_aln_conduction_edge (s qi pB d1 d2 dl td tb ed eb qq bad : ℝ) (htd : 0 < td) (htb : 0 < tb) (hed : 0 < ed)
    (heb : 0 < eb) (hqq : 0 < qq)
    (ebad : bad = (pB + d1 - d2) / qq - s * tb / eb - (s + qi) * td / ed) :
    (pB + (d1 - dl) - (d2 + dl)) / qq - s * tb / eb - (s + qi) * td / ed - bad = (-2) * dl / qq := by
  subst ebad
  ring

/-- The correct threshold formula is unchanged when the AlN conduction edge is raised by dl, so that d1 becomes d1 − dl and d2 becomes d2 + dl with all else fixed. -/
theorem threshold_independent_of_aln_conduction_edge (s qi pB d1 d2 dl td tb ed eb qq good : ℝ) (htd : 0 < td) (htb : 0 < tb) (hed : 0 < ed)
    (heb : 0 < eb) (hqq : 0 < qq)
    (egood : good = (pB - d1 - d2) / qq - s * tb / eb - (s + qi) * td / ed) :
    (pB - (d1 - dl) - (d2 + dl)) / qq - s * tb / eb - (s + qi) * td / ed = good := by
  subst egood
  ring

/-- At fixed charges and fixed AlN thickness, the derivative of the correct threshold formula with respect to the Al₂O₃ thickness td is −(Qf − Pg)/ed, which does not contain the AlN polarisation Pb. -/
theorem threshold_slope_in_oxide_thickness (pB d1 d2 Pb Pg Qf td tb ed eb qq : ℝ) (htd : 0 < td) (htb : 0 < tb) (hed : 0 < ed)
    (heb : 0 < eb) (hqq : 0 < qq) :
    deriv (fun td ↦ (pB - d1 - d2) / qq - (Pb - Pg) * tb / eb - (Pb - Pg + (Qf - Pb)) * td / ed) td = (-(Qf - Pg)) / ed := by
  have hder : HasDerivAt (fun td ↦ (pB - d1 - d2) / qq - (Pb - Pg) * tb / eb - (Pb - Pg + (Qf - Pb)) * td / ed) _ td :=
    (((hasDerivAt_id' _).const_mul (Pb - Pg + (Qf - Pb))).div_const ed).const_sub ((pB - d1 - d2) / qq - (Pb - Pg) * tb / eb)
  rw [hder.deriv]
  ring

/-- The wrong-sign threshold minus the correct threshold equals 2·d1/qq, whatever the two layer thicknesses. -/
theorem threshold_error_is_twice_first_offset_over_charge (s qi pB d1 d2 td tb ed eb qq bad good : ℝ) (htd : 0 < td) (htb : 0 < tb) (hed : 0 < ed)
    (heb : 0 < eb) (hqq : 0 < qq)
    (ebad : bad = (pB + d1 - d2) / qq - s * tb / eb - (s + qi) * td / ed)
    (egood : good = (pB - d1 - d2) / qq - s * tb / eb - (s + qi) * td / ed) :
    bad - good = 2 * d1 / qq := by
  subst egood ebad
  ring

end ThresholdVoltageOfAnAlO
